import Mathlib

/-!
# Effective radius and resonance shift of a film-coated spherical impedance probe

A metal sphere of radius xa carries a lossless insulating film of thickness xt and relative permittivity xe. Around it lie an electron-free sheath of thickness xs and a uniform, cold, collisionless, unmagnetised plasma with plasma frequency ωp. The film's outer radius is r_f = xa + xt. The sheath's outer radius is b = xa + xt + xs, or b₀ = xa + xs without film.

For small electrostatic signals the coated probe acts as a bare sphere of effective radius a_e = xe·xa·(xa + xt)/(xe·xa + xt), with series resonance ωp·√(1 − a_e/b). At fixed density, the clean probe's first-order fractional resonance shift per unit increase of xs is xa/(2·xs·b₀). With uniform ion density in the sheath, zero static field at its edge and fixed sheath voltage, xs grows by xs²/(3·xa·b₀) per unit film thickness, to first order. These model results are taken as given.
-/

open Real

namespace EffectiveRadiusAndResonanceShiftOf

/-- The effective radius a_e equals the metal radius xa plus (xe − 1)·xa·xt/(xe·xa + xt). -/
theorem effective_radius_eq_metal_radius_add_film_term (xa xt xe : ℝ) (hxa : 0 < xa) (hxt : 0 < xt) (hxe : 0 < xe) :
    xe * xa * (xa + xt) / (xe * xa + xt) = xa + (xe - 1) * xa * xt / (xe * xa + xt) := by
  field_simp
  ring

/-- The film's outer radius r_f exceeds the effective radius a_e by r_f·xt/(xe·xa + xt). -/
theorem film_outer_radius_sub_effective_radius (xa xt xe : ℝ) (hxa : 0 < xa) (hxt : 0 < xt) (hxe : 0 < xe) :
    xa + xt - xe * xa * (xa + xt) / (xe * xa + xt) = (xa + xt) * xt / (xe * xa + xt) := by
  field_simp
  ring

/-- The derivative of the effective radius a_e with respect to the film thickness xt, at xt = 0, is 1 − 1/xe. -/
theorem deriv_effective_radius_at_zero_film_thickness (xa xe : ℝ) (hxa : 0 < xa) (hxe : 0 < xe) (hne : xe * xa + 0 ≠ 0) :
    deriv (fun xt ↦ xe * xa * (xa + xt) / (xe * xa + xt)) 0 = 1 - 1 / xe := by
  have hder : HasDerivAt (fun xt ↦ xe * xa * (xa + xt) / (xe * xa + xt)) _ 0 :=
    (((hasDerivAt_id' _).const_add xa).const_mul (xe * xa)).fun_div ((hasDerivAt_id' _).const_add (xe * xa)) (by positivity)
  rw [hder.deriv]
  field_simp
  ring

/-- At the same sheath thickness xs, the ratio b/a_e of the coated probe minus the ratio b₀/xa of the clean probe equals (xt/(xa·r_f))·(b/xe − xs), for any positive film thickness. -/
theorem radius_ratio_change_at_fixed_sheath_thickness (xa xt xs xe : ℝ) (hxa : 0 < xa) (hxt : 0 < xt) (hxs : 0 < xs) (hxe : 0 < xe) :
    (xa + xt + xs) * (xe * xa + xt) / (xe * xa * (xa + xt)) - (xa + xs) / xa = xt / (xa * (xa + xt)) * ((xa + xt + xs) / xe - xs) := by
  field_simp
  ring

/-- The fractional resonance shift per unit sheath thickening, xa/(2·xs·b₀), times the sheath thickening per unit film thickness at fixed sheath voltage, xs²/(3·xa·b₀), equals xs/(6·b₀²). -/
theorem shift_coefficient_of_sheath_thickening_at_fixed_voltage (xa xs : ℝ) (hxa : 0 < xa) (hxs : 0 < xs) :
    xa / (2 * xs * (xa + xs)) * xs ^ 2 / (3 * xa * (xa + xs)) = xs / (6 * (xa + xs) ^ 2) := by
  field_simp
  ring

end EffectiveRadiusAndResonanceShiftOf
